import Mathlib

/-!
# Richardson extrapolation from two and three meshes: remaining error and sensitivity to the data

A simulation computes one terminal quantity, such as a voltage, on uniform meshes with spacings h, r·h and r²·h, where r > 1. The results are v1, v2 and v3, with v1 from the finest mesh, and rho = (v3 − v2)/(v2 − v1) is the ratio of their successive differences. Richardson extrapolation estimates the mesh-free value by assuming an error with a single power of h. Its order is either known or observed, that is, computed from the three results as ln(rho)/ln(r).

For the remaining error, the results are taken to deviate from the mesh-free value by C·hᵖ + D·h^q on spacing h, with q > p > 0. Then a = C·hᵖ and w = D·h^q are the two error terms on the finest mesh, P = rᵖ and Q = r^q are their growth factors from one mesh to the next coarser one, and k1, k2 and k3 are the errors (result minus mesh-free value) on the three meshes.
-/

open Real

namespace RichardsonExtrapolationFromTwoAndThree

/-- Extrapolation from the two finest meshes with the known order p leaves the error −w(Q − P)/(P − 1), which does not contain the term a. -/
theorem extrapolation_error_known_order (a w P Q k1 k2 : ℝ) (ha : 0 < a) (hw : 0 < w) (hP : 0 < P) (hQ : 0 < Q) (hne : P - 1 ≠ 0)
    (ek1 : k1 = a + w) (ek2 : k2 = a * P + w * Q) :
    k1 + (k1 - k2) / (P - 1) = (-w) * (Q - P) / (P - 1) := by
  subst ek2 ek1
  field_simp
  ring

/-- Extrapolation from three meshes with the observed order leaves the error aw(Q − P)²/(a(P − 1)² + w(Q − 1)²). -/
theorem extrapolation_error_observed_order (a w P Q k1 k2 k3 : ℝ) (ha : 0 < a) (hw : 0 < w) (hP : 0 < P) (hQ : 0 < Q)
    (hne : k3 - 2 * k2 + k1 ≠ 0) (hne1 : a * (P - 1) ^ 2 + w * (Q - 1) ^ 2 ≠ 0)
    (ek1 : k1 = a + w) (ek2 : k2 = a * P + w * Q) (ek3 : k3 = a * P ^ 2 + w * Q ^ 2) :
    (k1 * k3 - k2 ^ 2) / (k3 - 2 * k2 + k1) = a * w * (Q - P) ^ 2 / (a * (P - 1) ^ 2 + w * (Q - 1) ^ 2) := by
  subst ek3 ek2 ek1
  ring

/-- The derivative of the value extrapolated with the observed order with respect to the finest-mesh result v1 is rho²/(rho − 1)². -/
theorem deriv_extrapolated_value_finest_result (v1 v2 v3 rho : ℝ) (hv1 : 0 < v1) (hv2 : 0 < v2) (hv3 : 0 < v3) (hne : v2 - v1 ≠ 0)
    (hne1 : v3 - 2 * v2 + v1 ≠ 0) (hne2 : (rho - 1) ^ 2 ≠ 0)
    (erho : rho = (v3 - v2) / (v2 - v1)) :
    deriv (fun v1 ↦ (v1 * v3 - v2 ^ 2) / (v3 - 2 * v2 + v1)) v1 = rho ^ 2 / (rho - 1) ^ 2 := by
  subst erho
  have hder : HasDerivAt (fun v1 ↦ (v1 * v3 - v2 ^ 2) / (v3 - 2 * v2 + v1)) _ v1 :=
    (((hasDerivAt_id' _).mul_const v3).sub_const (v2 ^ 2)).fun_div ((hasDerivAt_id' _).const_add (v3 - 2 * v2)) hne1
  rw [hder.deriv]
  grind

/-- The derivative of the value extrapolated with the observed order with respect to the middle-mesh result v2 is −2·rho/(rho − 1)². -/
theorem deriv_extrapolated_value_middle_result (v1 v2 v3 rho : ℝ) (hv1 : 0 < v1) (hv2 : 0 < v2) (hv3 : 0 < v3) (hne : v2 - v1 ≠ 0)
    (hne1 : v3 - 2 * v2 + v1 ≠ 0) (hne2 : (rho - 1) ^ 2 ≠ 0)
    (erho : rho = (v3 - v2) / (v2 - v1)) :
    deriv (fun v2 ↦ (v1 * v3 - v2 ^ 2) / (v3 - 2 * v2 + v1)) v2 = (-2) * rho / (rho - 1) ^ 2 := by
  subst erho
  have hder : HasDerivAt (fun v2 ↦ (v1 * v3 - v2 ^ 2) / (v3 - 2 * v2 + v1)) _ v2 :=
    (((hasDerivAt_id' _).fun_pow 2).const_sub (v1 * v3)).fun_div ((((hasDerivAt_id' _).const_mul 2).const_sub v3).add_const v1) hne1
  rw [hder.deriv]
  grind

/-- The derivative of the value extrapolated with the observed order with respect to the coarsest-mesh result v3 is 1/(rho − 1)². -/
theorem deriv_extrapolated_value_coarsest_result (v1 v2 v3 rho : ℝ) (hv1 : 0 < v1) (hv2 : 0 < v2) (hv3 : 0 < v3) (hne : v2 - v1 ≠ 0)
    (hne1 : v3 - 2 * v2 + v1 ≠ 0) (hne2 : (rho - 1) ^ 2 ≠ 0)
    (erho : rho = (v3 - v2) / (v2 - v1)) :
    deriv (fun v3 ↦ (v1 * v3 - v2 ^ 2) / (v3 - 2 * v2 + v1)) v3 = 1 / (rho - 1) ^ 2 := by
  subst erho
  have hder : HasDerivAt (fun v3 ↦ (v1 * v3 - v2 ^ 2) / (v3 - 2 * v2 + v1)) _ v3 :=
    (((hasDerivAt_id' _).const_mul v1).sub_const (v2 ^ 2)).fun_div (((hasDerivAt_id' _).sub_const (2 * v2)).add_const v1) hne1
  rw [hder.deriv]
  grind

/-- The derivative of the logarithm of the difference ratio (v3 − v2)/(v2 − v1) with respect to the middle-mesh result v2 is −1/(v3 − v2) − 1/(v2 − v1). -/
theorem deriv_log_difference_ratio_middle_result (v1 v2 v3 : ℝ) (hv1 : 0 < v1) (hv2 : 0 < v2) (hv3 : 0 < v3) (hne : v2 - v1 ≠ 0)
    (hne1 : v3 - v2 ≠ 0) :
    deriv (fun v2 ↦ log ((v3 - v2) / (v2 - v1))) v2 = (-1) / (v3 - v2) - 1 / (v2 - v1) := by
  have hder : HasDerivAt (fun v2 ↦ log ((v3 - v2) / (v2 - v1))) _ v2 :=
    (((hasDerivAt_id' _).const_sub v3).fun_div ((hasDerivAt_id' _).sub_const v1) hne).log (by positivity)
  rw [hder.deriv]
  field_simp

end RichardsonExtrapolationFromTwoAndThree
